import Mathlib

/-!
# Crossover temperature for the thermal release of fluorine

A carrier such as NF₃ decomposes and releases fluorine, for example by NF₃ → ½ N₂ + 3/2 F₂. The gases are ideal, and each of them, reactant or product, has the same partial pressure p. A condensed participant is pure and its volume is neglected. The mixture is so large that one mole of reaction leaves its partial pressures unchanged.

Hs is the reaction enthalpy and Ss the standard reaction entropy, both independent of temperature. dn is the moles of gas formed minus the moles of gas consumed. All three refer to one mole of reaction as written. Rg is the gas constant, q the standard pressure, T the temperature of the mixture and log the natural logarithm. Tc = Hs / (Ss − dn·Rg·log(p/q)), with positive denominator, is the crossover temperature, at which the reaction is in equilibrium at partial pressures p.
-/

open Real

namespace CrossoverTemperatureForTheThermalRelease

/-- The crossover temperature satisfies the Clausius–Clapeyron relation for ideal gases: its derivative with respect to the common partial pressure p, multiplied by Hs/Tc, equals dn·Rg·Tc/p. -/
theorem crossover_temperature_satisfies_clausius_clapeyron (Hs Ss dn Rg p q Tc : ℝ) (hHs : 0 < Hs) (hSs : 0 < Ss) (hdn : 0 < dn) (hRg : 0 < Rg)
    (hp : 0 < p) (hq : 0 < q) (hne : Ss - dn * Rg * log (p / q) ≠ 0) (hne1 : Tc ≠ 0)
    (eTc : Tc = Hs / (Ss - dn * Rg * log (p / q))) :
    dn * Rg * Tc / p = Hs / Tc * deriv (fun p ↦ Hs / (Ss - dn * Rg * log (p / q))) p := by
  subst eTc
  have hder : HasDerivAt (fun p ↦ Hs / (Ss - dn * Rg * log (p / q))) _ p :=
    (hasDerivAt_const _ Hs).fun_div (((((hasDerivAt_id' _).div_const q).log (by positivity)).const_mul (dn * Rg)).const_sub Ss) hne
  rw [hder.deriv]
  field_simp
  ring

/-- A reversible engine that exchanges heat with a reservoir at T and delivers the heat Hs at Tc yields the work Hs·(T/Tc − 1). This work equals the decrease in Gibbs energy per mole of reaction at temperature T and partial pressures p. -/
theorem engine_work_eq_gibbs_energy_decrease (Hs Ss dn Rg T p q Tc : ℝ) (hHs : 0 < Hs) (hSs : 0 < Ss) (hdn : 0 < dn) (hRg : 0 < Rg)
    (hT : 0 < T) (hp : 0 < p) (hq : 0 < q) (hne : Ss - dn * Rg * log (p / q) ≠ 0)
    (hne1 : Tc ≠ 0) (eTc : Tc = Hs / (Ss - dn * Rg * log (p / q))) :
    Hs * (T / Tc - 1) = -(Hs - T * Ss + dn * Rg * T * log (p / q)) := by
  subst eTc
  field_simp
  ring

end CrossoverTemperatureForTheThermalRelease
